import Mathlib

/-!
# Reflected wall radiation in pyrometer-controlled wafer heating

A single-wavelength pyrometer views an opaque, specular wafer at true temperature T. B denotes the blackbody spectral radiance, y the wafer's true spectral emissivity, and ys the instrument's emissivity setting. By Kirchhoff's law the reflectance is 1 − y. The reflected line of sight passes through transparent gas and ends on a black wall at temperature Tw; no background is subtracted. A controller holds the reading at the setpoint Ts, so

y·B(T) + (1 − y)·B(Tw) = ys·B(Ts).

With bb = B(Tw)/B(Ts), the wall's radiance relative to that at the setpoint, this control condition reads

y·B(T)/B(Ts) + (1 − y)·bb = ys.

The reflected fraction of the signal is x = (1 − y)·bb/ys. A radiance ratio B(T)/B(Ts) of 1 means that the wafer is at the setpoint.
-/

open Real

namespace ReflectedWallRadiationInPyrometerControlled

/-- For positive y, ys and bb, the radiance ratio B(T)/B(Ts) = (ys/y)·(1 − x) satisfies the control condition: the wafer's emission and the reflected wall radiation, in units of B(Ts), add up to ys. -/
theorem radiance_ratio_satisfies_control_condition (y ys bb : ℝ) (hy : 0 < y) (hys : 0 < ys) (hbb : 0 < bb) :
    y * (ys / y) * (1 - (1 - y) * bb / ys) + (1 - y) * bb = ys := by
  field_simp
  ring

/-- For positive y and ys with y ≠ 1, the radiance ratio (ys/y)·(1 − x) equals 1 when the wall's relative radiance bb is given the value (ys − y)/(1 − y). -/
theorem radiance_ratio_eq_one_when_reflection_cancels_emissivity_error (y ys : ℝ) (hy : 0 < y) (hys : 0 < ys) (hne : 1 - y ≠ 0) :
    ys / y * (1 - (1 - y) * ((ys - y) / (1 - y)) / ys) = 1 := by
  field_simp
  ring

end ReflectedWallRadiationInPyrometerControlled
